import Mathlib

/-!
# Tunnelling coupled linearly to a harmonic mode: identities for the fast and slow limits

A tunnelling coordinate x couples to a harmonic mode y, both mass-weighted, through V = V₀(x) + w²(y−ax)²/2. The even double well V₀ has minima at ±x0 with curvature om²; its quartic form is om²(x²−x0²)²/(8x0²). Here w is the mode frequency, Cc the coupling constant (term −Cc·xy), a = Cc/w² the valley slope, kap = Cc²/w², hb is ħ, and Φ = Cc²x0²/(hb·w³). Xd and qd are the time derivatives of X = (x+ay)/(1+a²) and q = y−ax. In the imaginary-time action, nu is a frequency and xa the corresponding Fourier component of x, taken real; in the quartic potential xa is x itself. Eliminating y adds the action (kap/(4w))∬ẋ(τ)ẋ(τ′)exp(−w|τ−τ′|)dτdτ′. A kink is a passage between wells; t is the time between a kink and its reverse. The variables are taken positive.
-/

open Real

namespace TunnellingCoupledLinearlyToAHarmonic

/-- For the quartic well, the straight cut V(x,0) = V₀ + kap·x²/2 equals om²(x² − x0²(1 − 2kap/om²))²/(8x0²) plus the constant kap·x0²/2 − kap²x0²/(2om²). -/
theorem quartic_straight_cut_completed_square (kap om x0 xa : ℝ) (hkap : 0 < kap) (hom : 0 < om) (hx0 : 0 < x0) (hxa : 0 < xa) :
    om ^ 2 * (xa ^ 2 - x0 ^ 2) ^ 2 / (8 * x0 ^ 2) + kap * xa ^ 2 / 2 = om ^ 2 * (xa ^ 2 - x0 ^ 2 * (1 - 2 * kap / om ^ 2)) ^ 2 / (8 * x0 ^ 2) + kap * x0 ^ 2 / 2 - kap ^ 2 * x0 ^ 2 / (2 * om ^ 2) := by
  field_simp
  ring

/-- The product of Φ, the frequency ratio w/om and hb/(om·x0²) equals Cc²/(w²om²), which is kap/om². -/
theorem curvature_ratio_in_terms_of_phi (w hb Cc om x0 : ℝ) (hw : 0 < w) (hhb : 0 < hb) (hCc : 0 < Cc) (hom : 0 < om)
    (hx0 : 0 < x0) :
    Cc ^ 2 * x0 ^ 2 / (hb * w ^ 3) * (w / om) * hb / (om * x0 ^ 2) = Cc ^ 2 / (w ^ 2 * om ^ 2) := by
  field_simp

/-- With M = 1 + a², the velocities ẋ = Xd − a·qd/M and ẏ = a·Xd + qd/M satisfy ẋ² + ẏ² = M·Xd² + qd²/M, with no cross term. -/
theorem kinetic_energy_diagonal_in_valley_coordinates (Xd qd a : ℝ) (hXd : 0 < Xd) (hqd : 0 < qd) (ha : 0 < a) :
    (Xd - a * qd / (1 + a ^ 2)) ^ 2 + (a * Xd + qd / (1 + a ^ 2)) ^ 2 = (1 + a ^ 2) * Xd ^ 2 + qd ^ 2 / (1 + a ^ 2) := by
  field_simp
  ring

/-- For ẋ = Xd − a·qd/(1 + a²) and ẏ = a·Xd + qd/(1 + a²), the combination ẏ − aẋ equals qd, the rate of change of the coordinate across the valley. -/
theorem transverse_velocity_recovered_from_valley_coordinates (Xd qd a : ℝ) (hXd : 0 < Xd) (hqd : 0 < qd) (ha : 0 < a) :
    a * Xd + qd / (1 + a ^ 2) - a * (Xd - a * qd / (1 + a ^ 2)) = qd := by
  field_simp
  ring

/-- The Fourier component y = a·w²·xa/(nu² + w²) of the mode satisfies nu²·y = w²(a·xa − y), the stationarity condition for its action at frequency nu. -/
theorem mode_response_satisfies_stationarity_condition (a w nu xa : ℝ) (ha : 0 < a) (hw : 0 < w) (hnu : 0 < nu) (hxa : 0 < xa) :
    nu ^ 2 * (a * w ^ 2 * xa / (nu ^ 2 + w ^ 2)) = w ^ 2 * (a * xa - a * w ^ 2 * xa / (nu ^ 2 + w ^ 2)) := by
  field_simp
  ring

/-- At y = a·w²·xa/(nu² + w²), the mode's action term (nu²y² + w²(y − a·xa)²)/2 equals a²w²nu²xa²/(2(nu² + w²)). -/
theorem mode_action_at_stationary_point (a w nu xa : ℝ) (ha : 0 < a) (hw : 0 < w) (hnu : 0 < nu) (hxa : 0 < xa) :
    (nu ^ 2 * (a * w ^ 2 * xa / (nu ^ 2 + w ^ 2)) ^ 2 + w ^ 2 * (a * w ^ 2 * xa / (nu ^ 2 + w ^ 2) - a * xa) ^ 2) / 2 = a ^ 2 * w ^ 2 * nu ^ 2 * xa ^ 2 / (2 * (nu ^ 2 + w ^ 2)) := by
  field_simp
  ring

/-- For a sharp kink and its reverse a time t later, the two self terms and the two cross terms of the added action sum to 2(kap·x0²/w)(1 − exp(−wt)). Here kap·x0²/w is hb·Φ. -/
theorem sharp_kink_pair_action_terms_combine (w kap x0 t : ℝ) (hw : 0 < w) (hkap : 0 < kap) (hx0 : 0 < x0) (ht : 0 < t) :
    kap / (4 * w) * (2 * (2 * x0) ^ 2 - 2 * (2 * x0) ^ 2 * exp ((-w) * t)) = 2 * (kap * x0 ^ 2 / w) * (1 - exp ((-w) * t)) := by
  ring

/-- The fast-mode form hb·Φ/(3r) of the quartic kink's added action, with r = w/om and hb·Φ = a²w²x0²/w, equals a²S₀/2. Here S₀ = 2·om·x0²/3 is the action of the uncoupled quartic kink. -/
theorem fast_form_of_added_action_eq_half_a_sq_bare_action (a w om x0 : ℝ) (ha : 0 < a) (hw : 0 < w) (hom : 0 < om) (hx0 : 0 < x0) :
    a ^ 2 * w ^ 2 * x0 ^ 2 / w / (3 * w / om) = a ^ 2 * (2 * om * x0 ^ 2 / 3) / 2 := by
  field_simp

end TunnellingCoupledLinearlyToAHarmonic
